import Mathlib

/-!
# Punch-through drift layer: blocking voltage, far-side field and resistance

A uniformly doped n-type drift layer lies between a blocking junction and a heavily doped n-type substrate. All donors are ionised, and under reverse bias the layer is depleted right through to the substrate. The field magnitude then falls linearly from its peak at the junction. In forward conduction the electron density equals the donor density.

Here q is the elementary charge, eps the permittivity, mu the electron mobility and Ec the critical field; eps, mu and Ec do not depend on doping or thickness. V is the potential drop across the layer when the peak field equals Ec, and f is the ratio of the field at the substrate to the peak field. The layer has thickness 2V/((1 + f)Ec) and donor density eps·Ec²(1 − f²)/(2qV).
-/

open Real

namespace PunchThroughDriftLayerBlockingVoltage

/-- For the thickness and donor density given by V and f, the potential drop across the depleted layer at peak field Ec is V. -/
theorem potential_drop_eq_blocking_voltage (q eps Ec V f : ℝ) (hq : 0 < q) (heps : 0 < eps) (hEc : 0 < Ec) (hV : 0 < V) (hf : 0 < f) :
    Ec * (2 * V / ((1 + f) * Ec)) - q * (eps * Ec ^ 2 * (1 - f ^ 2) / (2 * q * V)) * (2 * V / ((1 + f) * Ec)) ^ 2 / (2 * eps) = V := by
  field_simp
  ring

/-- For the same thickness and donor density, the field at the substrate is f times the critical field. -/
theorem far_side_field_eq_ratio_mul_critical_field (q eps Ec V f : ℝ) (hq : 0 < q) (heps : 0 < eps) (hEc : 0 < Ec) (hV : 0 < V) (hf : 0 < f) :
    Ec - q * (eps * Ec ^ 2 * (1 - f ^ 2) / (2 * q * V)) * (2 * V / ((1 + f) * Ec)) / eps = f * Ec := by
  field_simp
  ring

/-- The resistance times area of the layer, which is its thickness divided by q, mu and the donor density, equals 4V²/(eps·mu·Ec³(1 + f)²(1 − f)). -/
theorem resistance_area_eq_of_field_ratio (q eps mu Ec V f : ℝ) (hq : 0 < q) (heps : 0 < eps) (hmu : 0 < mu) (hEc : 0 < Ec)
    (hV : 0 < V) (hf : 0 < f) (hne : q * mu * (eps * Ec ^ 2 * (1 - f ^ 2) / (2 * q * V)) ≠ 0)
    (hne1 : eps * mu * Ec ^ 3 * (1 + f) ^ 2 * (1 - f) ≠ 0) :
    2 * V / ((1 + f) * Ec) / (q * mu * (eps * Ec ^ 2 * (1 - f ^ 2) / (2 * q * V))) = 4 * V ^ 2 / (eps * mu * Ec ^ 3 * (1 + f) ^ 2 * (1 - f)) := by
  grind

/-- The derivative with respect to f of (1 + f)²(1 − f), the factor through which the field ratio enters the denominator of the resistance, is (1 + f)(1 − 3f). -/
theorem deriv_resistance_denominator_factor (f : ℝ) (hf : 0 < f) :
    deriv (fun f ↦ (1 + f) ^ 2 * (1 - f)) f = (1 + f) * (1 - 3 * f) := by
  have hder : HasDerivAt (fun f ↦ (1 + f) ^ 2 * (1 - f)) _ f :=
    (((hasDerivAt_id' _).const_add 1).fun_pow 2).fun_mul ((hasDerivAt_id' _).const_sub 1)
  rw [hder.deriv]
  ring

end PunchThroughDriftLayerBlockingVoltage
